import Mathlib

/-!
# Prefactors in the direct ring (RPA) energy of the electron gas

Consider the unpolarised electron gas in Hartree atomic units, with orbital energies k²/2, Fermi wave number kF and volume per electron 3π²/kF³. Its direct ring (RPA) correlation energy is (1/2π) Σ_q ∫₀^∞ [ln(1 + Q) − Q] dν, with wave vector q and frequency ν. Here Q = (4π/q²)·2·∫ d³k/(2π)³ 2Δ/(Δ² + ν²) runs over |k| < kF < |k + q|, and Δ = k·q + q²/2 is the particle-hole pair energy.

With the z axis along q, the scaled variables are p = q/kF, y = ν/(q·kF) and x = k_z/kF + p/2, so Δ = kF²·p·x and ν = kF²·p·y. In units of kF, a slice of the region at fixed x is 1 − (x + p/2)² < k_⊥² < 1 − (x − p/2)²; its area is written 2πp·w(x). The density parameter is λ = 4/(π·kF). The theorems check the algebra of the prefactors.
-/

open Real

namespace PrefactorsInTheDirectRingRpa

/-- For positive x and p, π times the difference between the bounds 1 − (x − p/2)² and 1 − (x + p/2)² on k_⊥² equals 2πp·x. This is the area of the slice where it is an annulus. -/
theorem annular_slice_area (x p : ℝ) (hx : 0 < x) (hp : 0 < p) :
    π * (1 - (x - p / 2) ^ 2 - (1 - (x + p / 2) ^ 2)) = 2 * π * p * x := by
  ring

/-- The product of the Coulomb factor 4π/q², the spin factor 2, the measure factor kF³/(2π)³, the factor 2πp of the slice area and 2Δ/(Δ² + ν²) equals (λ/p²)·x/(x² + y²), with λ = 4/(π·kF). -/
theorem ring_integrand_in_scaled_variables (x y p kF : ℝ) (hx : 0 < x) (hy : 0 < y) (hp : 0 < p) (hkF : 0 < kF) :
    4 * π / (kF * p) ^ 2 * 2 * (kF ^ 3 / (2 * π) ^ 3) * 2 * π * p * 2 * (kF ^ 2 * p * x) / ((kF ^ 2 * p * x) ^ 2 + (kF ^ 2 * p * y) ^ 2) = 4 / (π * kF) / p ^ 2 * x / (x ^ 2 + y ^ 2) := by
  field_simp

/-- The product of the volume per electron 3π²/kF³, the factor 4π·kF³/(2π)³ from the wave-vector measure, the factor kF² from the frequency measure and 1/(2π) equals 12/(π³λ²), with λ = 4/(π·kF). -/
theorem energy_per_electron_prefactor (kF : ℝ) (hkF : 0 < kF) :
    3 * π ^ 2 / kF ^ 3 * (4 * π * kF ^ 3 / (2 * π) ^ 3) * kF ^ 2 / (2 * π) = 12 / (π ^ 3 * (4 / (π * kF)) ^ 2) := by
  field_simp
  ring

end PrefactorsInTheDirectRingRpa
